import Mathlib

/-!
# Silicide growth limited by emitted self-interstitials: outflow and parabolic growth

A spherical silicide precipitate grows in unbounded silicon, emitting b > 0 self-interstitials per precipitated metal atom. The premises are dilute solutions, fast metal transport, local equilibrium at the interface, and stationary diffusion of self-interstitials without nearby sinks.

In the first theorem, r is the sphere's fixed radius, rho the distance from its centre, D the self-interstitial diffusion coefficient, Ceq their equilibrium concentration, reached far away, and Ca their concentration at the interface. Interface equilibrium gives Ca = Ceq·S^(1/b), where S is the metal supersaturation.

In the second theorem, r is the initial radius and rt the radius at time t. Applying the stationary rate at each instantaneous radius, with constant S > 1, gives the growth law rt·d(rt)/dt = g. Here g stands for Ω·D·Ceq·(S^(1/b) − 1)/b, with Ω the silicide volume per metal atom.
-/

open Real

namespace SilicideGrowthLimitedByEmittedSelf

/-- For the concentration profile C(rho) = Ceq + (Ca − Ceq)·r/rho, the outward diffusive flow of self-interstitials through a sphere of radius rho, −4π·rho²·D·dC/drho, equals 4π·r·D·(Ca − Ceq), independent of rho. -/
theorem interstitial_outflow_independent_of_distance (r rho D Ceq Ca : ℝ) (hr : 0 < r) (hrho : 0 < rho) (hD : 0 < D) (hCeq : 0 < Ceq)
    (hCa : 0 < Ca) :
    (-4) * π * rho ^ 2 * D * deriv (fun rho ↦ Ceq + (Ca - Ceq) * r / rho) rho = 4 * π * r * D * (Ca - Ceq) := by
  have hder : HasDerivAt (fun rho ↦ Ceq + (Ca - Ceq) * r / rho) _ rho :=
    ((hasDerivAt_const _ ((Ca - Ceq) * r)).fun_div (hasDerivAt_id' _) (by positivity)).const_add Ceq
  rw [hder.deriv]
  field_simp
  ring

/-- For positive initial radius r and growth constant g, the radius rt = √(r² + 2·g·t) satisfies rt·d(rt)/dt = g at every time t > 0. -/
theorem parabolic_radius_satisfies_growth_law (r t g rt : ℝ) (hr : 0 < r) (ht : 0 < t) (hg : 0 < g) (ert : rt = √(r ^ 2 + 2 * g * t)) :
    rt * deriv (fun t ↦ √(r ^ 2 + 2 * g * t)) t = g := by
  subst ert
  have hder : HasDerivAt (fun t ↦ √(r ^ 2 + 2 * g * t)) _ t :=
    (((hasDerivAt_id' _).const_mul (2 * g)).const_add (r ^ 2)).sqrt (by positivity)
  rw [hder.deriv]
  field_simp

end SilicideGrowthLimitedByEmittedSelf
